import Mathlib

/-!
# Random telegraph noise: Machlup spectrum and dwell-time ratio

The current through a resistive memory cell jumps between two fixed levels as a defect switches between state 1 and state 2. The switching is taken to be a stationary two-state Markov process. The mean dwell times in states 1 and 2 are a and b, D is the current in state 1 minus that in state 2, and w is the angular frequency, 2π times the frequency. The noise spectrum is one-sided in frequency.

For the dwell-time ratio, the states are a nondegenerate electron level that is empty (state 1) or occupied (state 2). It exchanges electrons with two electrodes by weak elastic tunnelling with equal rate constants. At zero voltage both electrodes have the same temperature T and electrochemical potential μ. With the level at energy ε, u = (ε − μ)/(k_B T), and both Fermi functions equal 1/(exp u + 1).
-/

open Real

namespace RandomTelegraphNoiseMachlupSpectrumAnd

/-- The noise spectrum written with the product of the two stationary occupation probabilities, a b/(a + b)², and the total switching rate, 1/a + 1/b, equals the Machlup form with the prefactor 4D²/(a + b). -/
theorem spectrum_from_occupations_eq_machlup_form (a b w D : ℝ) (ha : 0 < a) (hb : 0 < b) (hw : 0 < w) (hD : 0 < D) :
    4 * D ^ 2 * (a * b / (a + b) ^ 2) * (1 / a + 1 / b) / ((1 / a + 1 / b) ^ 2 + w ^ 2) = 4 * D ^ 2 / ((a + b) * ((1 / a + 1 / b) ^ 2 + w ^ 2)) := by
  field_simp
  ring

/-- For a level above the common electrochemical potential, the zero-voltage ratio of the mean dwell time in the empty state to that in the occupied state, written with the Fermi functions, equals exp u. -/
theorem zero_voltage_dwell_time_ratio_eq_exp (u : ℝ) (hu : 0 < u) :
    (2 - 2 / (exp u + 1)) / (2 / (exp u + 1)) = exp u := by
  field_simp
  ring

end RandomTelegraphNoiseMachlupSpectrumAnd
